import Mathlib

/-!
# Steady-state rate of silane pyrolysis with reversible disilane formation

Silane pyrolyses homogeneously at constant temperature and volume in two steps: SiH₄ ⇌ SiH₂ + H₂, with forward and reverse rate coefficients k1 and km1, and SiH₂ + SiH₄ ⇌ Si₂H₆, with coefficients k2 and km2. S, H and D are the concentrations of SiH₄, H₂ and Si₂H₆; they and the coefficients are taken positive. Xs is the steady-state concentration of SiH₂, whose formula is a hypothesis.

With v the common net rate of the two steps, dS/dt = −2v. Hence 2·k1·k2 times the time to reach a given conversion is the integral of (km1·H + k2·S)/(S² − g·H·D) over the silane concentration, from its final to its initial value. The variable g stands for 1/K, where K = k1·k2/(km1·km2); g = 0 corresponds to neglecting disilane decomposition.
-/

open Real

namespace SteadyStateRateOfSilanePyrolysis

/-- At the SiH₂ concentration Xs = (k1·S + km2·D)/(km1·H + k2·S), the net rate of silane dissociation equals the net rate of disilane formation. -/
theorem steady_state_silylene_equalizes_net_rates (k1 k2 km1 km2 S H D Xs : ℝ) (hk1 : 0 < k1) (hk2 : 0 < k2) (hkm1 : 0 < km1)
    (hkm2 : 0 < km2) (hS : 0 < S) (hH : 0 < H) (hD : 0 < D)
    (eXs : Xs = (k1 * S + km2 * D) / (km1 * H + k2 * S)) :
    k1 * S - km1 * H * Xs = k2 * Xs * S - km2 * D := by
  subst eXs
  field_simp
  ring

/-- At the steady-state SiH₂ concentration, the net rate of disilane formation is (k1·k2·S² − km1·km2·H·D)/(km1·H + k2·S). -/
theorem steady_state_net_rate_of_disilane_formation (k1 k2 km1 km2 S H D Xs : ℝ) (hk1 : 0 < k1) (hk2 : 0 < k2) (hkm1 : 0 < km1)
    (hkm2 : 0 < km2) (hS : 0 < S) (hH : 0 < H) (hD : 0 < D)
    (eXs : Xs = (k1 * S + km2 * D) / (km1 * H + k2 * S)) :
    k2 * Xs * S - km2 * D = (k1 * k2 * S ^ 2 - km1 * km2 * H * D) / (km1 * H + k2 * S) := by
  subst eXs
  field_simp
  ring

end SteadyStateRateOfSilanePyrolysis
